import Mathlib

/-!
# The constant Dunham term Y₀₀ in the zero-point energy of a diatomic molecule

A diatomic molecule vibrates in the Born–Oppenheimer well V = ws²ξ²(1+a1·ξ+a2·ξ²+…)/(4·Bs), where ξ = (r−rₑ)/rₑ is the relative bond stretch, ws the harmonic wavenumber, Bs = ħ/(4πcμrₑ²) and μ the reduced mass. Energies E are wavenumbers. Levels are perturbation series in λ = √(2·Bs/ws), with q = ξ/λ, vibrational quantum number vv, u = vv+1/2 and rotational quantum number J.

For J = 0, mnj (m20, m11, m40, m31, m60, m51) is the coefficient of λʲ in ⟨qⁿ⟩, and e2 that of λ² in E/ws. Their recursion relations, from the Schrödinger equation and the Hellmann–Feynman theorem, are hypotheses.

Ys, wxs and als are the leading-order values of the Dunham constants Y₀₀, ωₑxₑ and αₑ, which enter E as Y₀₀−ωₑxₑu²−αₑuJ(J+1). Their formulas are also hypotheses. bs is the parameter of the Morse potential Dₑ(1−exp(−bs·ξ))² of depth Dₑ.
-/

open Real

namespace TheConstantDunhamTermYIn

/-- The recursion gives 3u²/2 + 3/8 for ⟨q⁴⟩ in order zero, the harmonic oscillator. -/
theorem harmonic_fourth_moment (u m20 m40 : ℝ) (em20 : m20 = u) (em40 : m40 = (6 * u * m20 + 3 / 2) / 4) :
    m40 = 3 / 2 * u ^ 2 + 3 / 8 := by
  subst em40 em20
  ring

/-- The recursion gives −a1·(15u²/4 + 7/16) for the coefficient of λ in ⟨q³⟩. -/
theorem first_order_third_moment (u a1 m20 m11 m40 m31 : ℝ) (em20 : m20 = u) (em11 : m11 = (-3) / 2 * a1 * m20)
    (em40 : m40 = (6 * u * m20 + 3 / 2) / 4)
    (em31 : m31 = (4 * u * m11 - 7 / 2 * a1 * m40) / 3) :
    m31 = (-a1) * (15 / 4 * u ^ 2 + 7 / 16) := by
  subst em31 em40 em11 em20
  ring

/-- The recursion gives the second-order energy coefficient e2 as (3·a2/4 − 15·a1²/16)·u² plus the constant 3·a2/16 − 7·a1²/64. -/
theorem second_order_energy_coefficient (u a1 a2 m20 m11 m40 m31 e2 : ℝ) (em20 : m20 = u) (em11 : m11 = (-3) / 2 * a1 * m20)
    (em40 : m40 = (6 * u * m20 + 3 / 2) / 4)
    (em31 : m31 = (4 * u * m11 - 7 / 2 * a1 * m40) / 3)
    (ee2 : e2 = (a1 * m31 / 2 + a2 * m40) / 2) :
    e2 = (3 / 4 * a2 - 15 / 16 * a1 ^ 2) * u ^ 2 + 3 / 16 * a2 - 7 / 64 * a1 ^ 2 := by
  subst ee2 em31 em40 em11 em20
  ring

/-- Written in the vibrational quantum number vv = u − 1/2, the coefficient e2 from the recursion equals (3·a2/8)·(2·vv² + 2·vv + 1) plus a1²/4 times the stated sum of four cubic terms. -/
theorem second_order_energy_in_vibrational_quantum_number (u a1 a2 m20 m11 m40 m31 e2 vv : ℝ) (em20 : m20 = u) (em11 : m11 = (-3) / 2 * a1 * m20)
    (em40 : m40 = (6 * u * m20 + 3 / 2) / 4)
    (em31 : m31 = (4 * u * m11 - 7 / 2 * a1 * m40) / 3)
    (ee2 : e2 = (a1 * m31 / 2 + a2 * m40) / 2) (evv : vv = u - 1 / 2) :
    a2 / 2 * 3 / 4 * (2 * vv ^ 2 + 2 * vv + 1) + a1 ^ 2 / 4 * (vv * (vv - 1) * (vv - 2) / 24 + 9 * vv ^ 3 / 8 - 9 * (vv + 1) ^ 3 / 8 - (vv + 1) * (vv + 2) * (vv + 3) / 24) = e2 := by
  subst evv ee2 em31 em40 em11 em20
  ring

/-- With Ys = (Bs/8)·(3·a2 − 7·a1²/4) and wxs = (3·Bs/2)·(5·a1²/4 − a2), the second-order energy 2·Bs·e2 equals Ys − wxs·u². -/
theorem second_order_energy_in_dunham_constants (u a1 a2 Bs Ys m20 m11 m40 m31 e2 wxs : ℝ) (hBs : 0 < Bs)
    (eYs : Ys = Bs / 8 * (3 * a2 - 7 / 4 * a1 ^ 2)) (em20 : m20 = u)
    (em11 : m11 = (-3) / 2 * a1 * m20) (em40 : m40 = (6 * u * m20 + 3 / 2) / 4)
    (em31 : m31 = (4 * u * m11 - 7 / 2 * a1 * m40) / 3)
    (ee2 : e2 = (a1 * m31 / 2 + a2 * m40) / 2)
    (ewxs : wxs = 3 * Bs / 2 * (5 / 4 * a1 ^ 2 - a2)) :
    2 * Bs * e2 = Ys - wxs * u ^ 2 := by
  subst ewxs ee2 em31 em40 em11 em20 eYs
  ring

/-- The recursion gives 5u³/2 + 25u/8 for ⟨q⁶⟩ in order zero. -/
theorem harmonic_sixth_moment (u m20 m40 m60 : ℝ) (em20 : m20 = u) (em40 : m40 = (6 * u * m20 + 3 / 2) / 4)
    (em60 : m60 = (10 * u * m40 + 15 * m20) / 6) :
    m60 = 5 / 2 * u ^ 3 + 25 / 8 * u := by
  subst em60 em40 em20
  ring

/-- The recursion gives −a1·(35u³/4 + 95u/16) for the coefficient of λ in ⟨q⁵⟩. -/
theorem first_order_fifth_moment (u a1 m20 m11 m40 m31 m60 m51 : ℝ) (em20 : m20 = u) (em11 : m11 = (-3) / 2 * a1 * m20)
    (em40 : m40 = (6 * u * m20 + 3 / 2) / 4)
    (em31 : m31 = (4 * u * m11 - 7 / 2 * a1 * m40) / 3)
    (em60 : m60 = (10 * u * m40 + 15 * m20) / 6)
    (em51 : m51 = (8 * u * m31 + 6 * m11 - 11 / 2 * a1 * m60) / 5) :
    m51 = (-a1) * (35 / 4 * u ^ 3 + 95 / 16 * u) := by
  subst em51 em60 em31 em40 em11 em20
  ring

/-- The combination −2·m11 + 3·m20, which is the coefficient of λ² in the relative rotational constant ⟨(1 + λq)⁻²⟩, equals 3(1 + a1)·u. -/
theorem second_order_rotational_constant_coefficient (u a1 m20 m11 : ℝ) (em20 : m20 = u) (em11 : m11 = (-3) / 2 * a1 * m20) :
    (-2) * m11 + 3 * m20 = 3 * (1 + a1) * u := by
  subst em11 em20
  ring

/-- Eliminating a2 between the leading-order formulas for Y₀₀ and ωₑxₑ gives Ys = Bs·a1²/4 − wxs/4. -/
theorem y00_from_cubic_coefficient_and_anharmonicity (a1 a2 Bs Ys wxs : ℝ) (hBs : 0 < Bs) (eYs : Ys = Bs / 8 * (3 * a2 - 7 / 4 * a1 ^ 2))
    (ewxs : wxs = 3 * Bs / 2 * (5 / 4 * a1 ^ 2 - a2)) :
    Ys = Bs * a1 ^ 2 / 4 - wxs / 4 := by
  subst ewxs eYs
  ring

/-- The leading-order formulas for Y₀₀, αₑ and ωₑxₑ imply Ys = Bs/4 + als·ws/(12·Bs) + (als·ws)²/(144·Bs³) − wxs/4, in which the shape coefficients a1 and a2 no longer appear. -/
theorem y00_from_leading_order_spectroscopic_constants (a1 a2 Bs ws Ys als wxs : ℝ) (hBs : 0 < Bs) (hws : 0 < ws)
    (eYs : Ys = Bs / 8 * (3 * a2 - 7 / 4 * a1 ^ 2))
    (eals : als = (-6) * Bs ^ 2 / ws * (1 + a1))
    (ewxs : wxs = 3 * Bs / 2 * (5 / 4 * a1 ^ 2 - a2)) :
    Ys = Bs / 4 + als * ws / (12 * Bs) + (als * ws) ^ 2 / (144 * Bs ^ 3) - wxs / 4 := by
  subst ewxs eals eYs
  field_simp
  ring

/-- The leading-order expression for Y₀₀ is zero for the Morse coefficients a1 = −bs and a2 = 7·bs²/12. -/
theorem leading_order_y00_vanishes_for_morse (Bs bs : ℝ) (hBs : 0 < Bs) (hbs : 0 < bs) :
    Bs / 8 * (3 * (7 / 12 * bs ^ 2) - 7 / 4 * (-bs) ^ 2) = 0 := by
  ring

/-- The leading-order Y₀₀ equals 3·Bs/8 times a2 − 7·a1²/12, the departure of a2 from its value for the Morse curve with the same quadratic and cubic terms. -/
theorem y00_as_departure_from_morse_quartic_coefficient (a1 a2 Bs Ys : ℝ) (hBs : 0 < Bs) (eYs : Ys = Bs / 8 * (3 * a2 - 7 / 4 * a1 ^ 2)) :
    Ys = 3 / 8 * Bs * (a2 - 7 / 12 * a1 ^ 2) := by
  subst eYs
  ring

end TheConstantDunhamTermYIn
